import Mathlib

/-!
# Derivatives of the point-source temperature field of a thermal spike

In the thermal-spike model of chemical sputtering, an ion impact releases heat Q at time zero at a point on the surface of a cold solid filling a half-space. The heat spreads by linear conduction, with constant heat capacity per volume C and constant thermal diffusivity Ds, and none crosses the surface. The temperature is

T = 2Q / (C (4π Ds t)^(3/2)) · exp(−(r² + z²)/(4 Ds t)),

where t is the time since the impact, z is the depth below the surface, and r is the distance from the surface normal through the impact point. The theorems differentiate the factors of T that depend on t and on z, respectively, leaving out the remaining prefactor. In both, r, z, t and Ds are positive.
-/

open Real

namespace DerivativesOfThePointSourceTemperature

/-- The derivative with respect to time t of the temperature profile t^(−3/2) · exp(−(r² + z²)/(4 Ds t)) equals the profile multiplied by (r² + z²)/(4 Ds t²) − 3/(2t). -/
theorem spike_temperature_time_derivative (r z t Ds : ℝ) (hr : 0 < r) (hz : 0 < z) (ht : 0 < t) (hDs : 0 < Ds) :
    deriv (fun t ↦ 1 / (√t) ^ 3 * exp ((-(r ^ 2 + z ^ 2)) / (4 * Ds * t))) t = ((r ^ 2 + z ^ 2) / (4 * Ds * t ^ 2) - 3 / (2 * t)) * (1 / (√t) ^ 3) * exp ((-(r ^ 2 + z ^ 2)) / (4 * Ds * t)) := by
  have hder : HasDerivAt (fun t ↦ 1 / (√t) ^ 3 * exp ((-(r ^ 2 + z ^ 2)) / (4 * Ds * t))) _ t :=
    ((hasDerivAt_const _ 1).fun_div (((hasDerivAt_id' _).sqrt (by positivity)).fun_pow 3) (by positivity)).fun_mul ((hasDerivAt_const _ (-(r ^ 2 + z ^ 2))).fun_div ((hasDerivAt_id' _).const_mul (4 * Ds)) (by positivity)).exp
  rw [hder.deriv]
  grind

/-- Below the surface, the derivative with respect to depth z of the temperature's Gaussian factor exp(−(r² + z²)/(4 Ds t)) equals that factor multiplied by −z/(2 Ds t). -/
theorem spike_gaussian_factor_depth_derivative (r z t Ds : ℝ) (hr : 0 < r) (hz : 0 < z) (ht : 0 < t) (hDs : 0 < Ds) :
    deriv (fun z ↦ exp ((-(r ^ 2 + z ^ 2)) / (4 * Ds * t))) z = (-z) / (2 * Ds * t) * exp ((-(r ^ 2 + z ^ 2)) / (4 * Ds * t)) := by
  have hder : HasDerivAt (fun z ↦ exp ((-(r ^ 2 + z ^ 2)) / (4 * Ds * t))) _ z :=
    ((((hasDerivAt_id' _).fun_pow 2).const_add (r ^ 2)).fun_neg.div_const (4 * Ds * t)).exp
  rw [hder.deriv]
  ring

end DerivativesOfThePointSourceTemperature
